import Mathlib

/-!
# Linear stability of a planar alloy front with velocity-dependent partition

A dilute alloy of solute fraction C₀ solidifies at velocity V, at a uniform, constant temperature and without diffusion in the solid. The front temperature is T_m−|m|C−Γκ−βV_n, with liquid-side solute fraction C (C₀/k for the flat front), curvature κ and normal velocity V_n.

Here x=V/V_D, with diffusive speed V_D; e is the equilibrium partition coefficient; kx and kq both denote k=(e+x)/(1+x); and |m|=M(1−k+k·ln(k/e)).

A ripple of wavenumber q grows as exp(σt), and its solute disturbance decays with distance z into the liquid as exp(−pz). With liquid diffusivity D, a=qD/V, sa=σD/V², u=pD/V−1, aq=ΓVk/(D|m|C₀(1−k)), r=1/(1+x) and bq=V(β+(C₀/k)·d|m|/dV)/(|m|(C₀/k)(1−k)).
-/

open Real

namespace LinearStabilityOfAPlanarAlloy

/-- With k and |m| frozen and no attachment undercooling (β = 0), the dispersion relation is sa = u − aq·a²·(u + kq). Substituting the diffusion relation sa = u(1 + u) − a² turns its left side minus its right side into a quadratic in u. -/
theorem frozen_dispersion_without_attachment_as_quadratic (u a aq kq sa : ℝ) (hu : 0 < u) (ha : 0 < a) (haq : 0 < aq) (hkq : 0 < kq)
    (esa : sa = u * (1 + u) - a ^ 2) :
    sa - u + aq * a ^ 2 * (u + kq) = u ^ 2 + aq * a ^ 2 * u + (aq * kq - 1) * a ^ 2 := by
  subst esa
  ring

/-- For the velocity-dependent partition coefficient k, the factor k²/(1 − k) equals (e + x)²/((1 − e)(1 + x)). -/
theorem partition_factor_in_terms_of_velocity (x e kx : ℝ) (hx : 0 < x) (he : 0 < e) (hne : 1 - kx ≠ 0) (hne1 : (1 - e) * (1 + x) ≠ 0)
    (ekx : kx = (e + x) / (1 + x)) :
    kx ^ 2 / (1 - kx) = (e + x) ^ 2 / ((1 - e) * (1 + x)) := by
  subst ekx
  field_simp
  ring

/-- Without attachment undercooling (β = 0) and at fixed C₀, the derivative of the flat-front temperature with respect to x, divided by M·C₀, is (1 − e)²/((e + x)²(1 + x)). -/
theorem flat_front_temperature_slope_without_attachment (x e : ℝ) (hx : 0 < x) (he : 0 < e) :
    -deriv (fun x ↦ (1 - (e + x) / (1 + x)) / ((e + x) / (1 + x)) + log ((e + x) / (1 + x) / e)) x = (1 - e) ^ 2 / ((e + x) ^ 2 * (1 + x)) := by
  have hder : HasDerivAt (fun x ↦ (1 - (e + x) / (1 + x)) / ((e + x) / (1 + x)) + log ((e + x) / (1 + x) / e)) _ x :=
    (((((hasDerivAt_id' _).const_add e).fun_div ((hasDerivAt_id' _).const_add 1) (by positivity)).const_sub 1).fun_div (((hasDerivAt_id' _).const_add e).fun_div ((hasDerivAt_id' _).const_add 1) (by positivity)) (by positivity)).fun_add (((((hasDerivAt_id' _).const_add e).fun_div ((hasDerivAt_id' _).const_add 1) (by positivity)).div_const e).log (by positivity))
  rw [hder.deriv]
  field_simp
  ring

/-- With velocity-dependent k and |m| and with attachment undercooling included, the dispersion relation is sa·(r + bq·(u + kq)) = u − aq·a²·(u + kq). Given the diffusion relation sa = u(1 + u) − a², its left side minus its right side equals a sum in which sa and a² carry the coefficients r + bq·kq − 1 and aq·kq − 1. -/
theorem full_dispersion_rearranged_by_diffusion_relation (u a r bq aq kq sa : ℝ) (hu : 0 < u) (ha : 0 < a) (hr : 0 < r) (hbq : 0 < bq)
    (haq : 0 < aq) (hkq : 0 < kq) (esa : sa = u * (1 + u) - a ^ 2) :
    sa * (r + bq * (u + kq)) - u + aq * a ^ 2 * (u + kq) = u ^ 2 + (r + bq * kq - 1) * sa + (aq * kq - 1) * a ^ 2 + bq * sa * u + aq * a ^ 2 * u := by
  subst esa
  ring

end LinearStabilityOfAPlanarAlloy
